import Mathlib

/-!
# Radiation-induced hole trapping in a MOS oxide: field profile and trap filling

Ionising dose creates holes in the oxide of a planar metal–oxide–semiconductor stack under positive gate bias. The oxide is a uniform linear dielectric of thickness L and absolute permittivity ep; x is the distance from the gate, and Vx is the potential drop across the oxide from gate to semiconductor.

Two trapping models are considered. In the first, holes are trapped where they are created, giving a uniform charge density r0 per unit volume. In the second, holes drift to the semiconductor interface, which has Nm traps per unit area, each holding one hole. The capture probability is proportional to the fraction of traps still empty and has initial value fs. Ph is the number of holes per unit area that have reached the interface. All quantities are taken positive.
-/

open Real

namespace RadiationInducedHoleTrappingInA

/-- The oxide field E(x) = Vx/L + r0·(x − L/2)/ep satisfies Gauss's law for the uniform trapped charge density r0: ep·dE/dx = r0. -/
theorem linear_oxide_field_satisfies_gauss_law (x L r0 ep Vx : ℝ) (hx : 0 < x) (hL : 0 < L) (hr0 : 0 < r0) (hep : 0 < ep) (hVx : 0 < Vx) :
    ep * deriv (fun x ↦ Vx / L + r0 * (x - L / 2) / ep) x = r0 := by
  have hder : HasDerivAt (fun x ↦ Vx / L + r0 * (x - L / 2) / ep) _ x :=
    ((((hasDerivAt_id' _).sub_const (L / 2)).const_mul r0).div_const ep).const_add (Vx / L)
  rw [hder.deriv]
  field_simp

/-- The number of trapped holes per unit area N(Ph) = Nm·(1 − exp(−fs·Ph/Nm)) satisfies the trap-filling equation dN/dPh = fs·(1 − N/Nm). -/
theorem exponential_saturation_solves_trap_filling_equation (fs Ph Nm : ℝ) (hfs : 0 < fs) (hPh : 0 < Ph) (hNm : 0 < Nm) :
    deriv (fun Ph ↦ Nm * (1 - exp ((-fs) * Ph / Nm))) Ph = fs * (1 - Nm * (1 - exp ((-fs) * Ph / Nm)) / Nm) := by
  have hder : HasDerivAt (fun Ph ↦ Nm * (1 - exp ((-fs) * Ph / Nm))) _ Ph :=
    ((((hasDerivAt_id' _).const_mul (-fs)).div_const Nm).exp.const_sub 1).const_mul Nm
  rw [hder.deriv]
  field_simp
  ring

end RadiationInducedHoleTrappingInA
